import Mathlib

/-!
# Parabolic and piecewise linear energy at fractional electron number

A molecule in a fixed external potential has ground-state energies Em, Ez and Ep with N₀ − 1, N₀ and N₀ + 1 electrons, where N₀ is an integer. The real number n = N − N₀ is the excess of the mean electron number N over N₀. Ig = Em − Ez is the ionisation energy and Ag = Ez − Ep the electron affinity. Lag is the value at n of the parabola through the three energies, defined in Lagrange form.

If the ground-state energies are convex in the electron number, the zero-temperature ensemble energy is piecewise linear: Ez − n·Ag for 0 ≤ n < 1 and Ez − n·Ig for −1 < n ≤ 0. This is taken as given. The theorems are algebraic identities, valid for every real n, that expand the parabola and compare it with these two lines.
-/

open Real

namespace ParabolicAndPiecewiseLinearEnergyAt

/-- The parabola through the three energies equals Ez + μ₀·n + η₀·n²/2, with chemical potential μ₀ = −(Ig + Ag)/2 and hardness η₀ = Ig − Ag. -/
theorem parabola_in_terms_of_ionisation_energy_and_affinity (n Em Ez Ep Ag Ig Lag : ℝ) (eAg : Ag = Ez - Ep) (eIg : Ig = Em - Ez)
    (eLag : Lag = n * (n - 1) / 2 * Em + (1 - n ^ 2) * Ez + n * (n + 1) / 2 * Ep) :
    Lag = Ez - (Ig + Ag) * n / 2 + (Ig - Ag) * n ^ 2 / 2 := by
  subst eLag eIg eAg
  ring

/-- The parabola minus the line Ez − n·Ag for adding an electron equals −(Ig − Ag)·n·(1 − n)/2. -/
theorem parabola_minus_electron_addition_line (n Em Ez Ep Ag Ig Lag : ℝ) (eAg : Ag = Ez - Ep) (eIg : Ig = Em - Ez)
    (eLag : Lag = n * (n - 1) / 2 * Em + (1 - n ^ 2) * Ez + n * (n + 1) / 2 * Ep) :
    Lag - (Ez - n * Ag) = (-(Ig - Ag)) * n * (1 - n) / 2 := by
  subst eLag eIg eAg
  ring

/-- The parabola minus the line Ez − n·Ig for removing an electron equals (Ig − Ag)·n·(1 + n)/2. -/
theorem parabola_minus_electron_removal_line (n Em Ez Ep Ag Ig Lag : ℝ) (eAg : Ag = Ez - Ep) (eIg : Ig = Em - Ez)
    (eLag : Lag = n * (n - 1) / 2 * Em + (1 - n ^ 2) * Ez + n * (n + 1) / 2 * Ep) :
    Lag - (Ez - n * Ig) = (Ig - Ag) * n * (1 + n) / 2 := by
  subst eLag eIg eAg
  ring

end ParabolicAndPiecewiseLinearEnergyAt
